import Mathlib

/-!
# Circular wafer on a concentric ring: rim moment and slope at the ring

A circular wafer of radius R lies level on a rigid, frictionless concentric ring and bends under its own weight. It is treated as a thin, in-plane isotropic elastic plate with small deflections and a free rim. Here x is the ring radius divided by R, nu is Poisson's ratio, and log is the natural logarithm. With q the weight per area, D the bending stiffness, r the distance from the centre and w the downward deflection, radial moments per unit length are given in units of qR²/16 and slopes dw/dr in units of qR³/(16D). The scaled moment at the wafer's centre is 3 + nu − 2(1 − nu)(1 − x²) + 4(1 + nu) log x. The expression 3 + nu + 2(1 − nu)x² is the constant term of the scaled radial moment outside the ring.
-/

open Real

namespace CircularWaferOnAConcentricRing

/-- The formula for the scaled radial bending moment outside the ring gives zero at the wafer's rim. -/
theorem outer_radial_moment_zero_at_rim (x nu : ℝ) (hx : 0 < x) (hnu : 0 < nu) :
    3 + nu + 2 * (1 - nu) * x ^ 2 - (3 + nu) * 1 ^ 2 + 4 * (1 + nu) * log 1 + (-2) * (1 - nu) * x ^ 2 / 1 ^ 2 = 0 := by
  norm_num

/-- At the ring, the formulas for the scaled slope of the wafer inside and outside the ring give the same value. -/
theorem inner_slope_eq_outer_slope_at_ring (x nu : ℝ) (hx : 0 < x) (hnu : 0 < nu) :
    x ^ 3 - (3 + nu - 2 * (1 - nu) * (1 - x ^ 2) + 4 * (1 + nu) * log x) / (1 + nu) * x = x ^ 3 - 4 * x * log x + (4 - (3 + nu + 2 * (1 - nu) * x ^ 2)) / (1 + nu) * x - 2 * x ^ 2 / x := by
  field_simp
  ring

end CircularWaferOnAConcentricRing
